import Mathlib

/-!
# Forward and reverse jump rates at a single-electron junction

Two single-electron boxes lie in series between a source and a drain at temperature T, and electron jumps are described by a Markov model. A jump that releases the free energy x·k_B·T is assumed to have the rate w(x) = x/(1 − exp(−x)) times the strength of its junction. The reverse jump through the same junction then has the rate w(−x) = x/(exp(x) − 1) times the same strength.

In the theorems, x is the free energy released by the forward jump in units of k_B·T, and it is taken to be positive. The expressions x / (1 - exp (-x)) and x / (exp x - 1) are the forward rate w(x) and the reverse rate w(−x) at unit junction strength. The remaining hypotheses state that the denominators are nonzero.
-/

open Real

namespace ForwardAndReverseJumpRatesAt

/-- For a jump releasing the free energy x·k_B·T with x > 0, the ratio of the forward rate to the reverse rate is w(x)/w(−x) = exp(x). -/
theorem jump_rates_satisfy_local_detailed_balance (x : ℝ) (hx : 0 < x) (hne : x / (exp x - 1) ≠ 0) (hne1 : 1 - exp (-x) ≠ 0)
    (hne2 : exp x - 1 ≠ 0) :
    x / (1 - exp (-x)) / (x / (exp x - 1)) = exp x := by
  simp only [Real.exp_add, Real.exp_sub, Real.exp_neg]
  field_simp

/-- At unit junction strength and for x > 0, the forward rate exceeds the reverse rate by the released free energy in units of k_B·T: w(x) − w(−x) = x. -/
theorem forward_minus_reverse_rate_eq_reduced_free_energy (x : ℝ) (hx : 0 < x) (hne : 1 - exp (-x) ≠ 0) (hne1 : exp x - 1 ≠ 0) :
    x / (1 - exp (-x)) - x / (exp x - 1) = x := by
  simp only [Real.exp_add, Real.exp_sub, Real.exp_neg]
  field_simp

end ForwardAndReverseJumpRatesAt
